import Mathlib

/-!
# Drifting Maxwell distribution at the entrance of a duct

Molecules of mass m enter a duct in free-molecular flow. They come from a gas with a Maxwell distribution at temperature T that drifts with speed u along the inward normal of the entrance port. Speeds are measured in units of v₀ = √(2kT/m), where k is Boltzmann's constant. For a molecule of velocity v, x = |v|/v₀ is its reduced speed and mu is the cosine of the angle between v and the inward normal; s = u/v₀ is the reduced drift speed. Arriving molecules have x > 0 and mu > 0. The reduced velocity has normal component x·mu and squared tangential component x²(1 − mu²). The drifting distribution is proportional to the exponential of minus the squared reduced velocity relative to the drift, giving the factor exp(−x² + 2·s·x·mu − s²).
-/

open Real

namespace DriftingMaxwellDistributionAtTheEntrance

/-- For positive x, mu and s, the squared reduced velocity relative to the drift, the sum of the normal part (x·mu − s)² and the tangential part x²(1 − mu²), equals x² − 2·s·x·mu + s². -/
theorem squared_velocity_relative_to_drift (x mu s : ℝ) (hx : 0 < x) (hmu : 0 < mu) (hs : 0 < s) :
    (x * mu - s) ^ 2 + x ^ 2 * (1 - mu ^ 2) = x ^ 2 - 2 * s * x * mu + s ^ 2 := by
  ring

/-- For positive x and mu, the derivative of the drifting Maxwell factor exp(−x² + 2·s·x·mu − s²) with respect to the reduced drift speed s, taken at s = 0, equals 2·x·mu·exp(−x²). -/
theorem drifting_maxwell_factor_derivative_at_zero_drift (x mu : ℝ) (hx : 0 < x) (hmu : 0 < mu) :
    deriv (fun s ↦ exp ((-x ^ 2) + 2 * s * x * mu - s ^ 2)) 0 = 2 * x * mu * exp (-x ^ 2) := by
  have hder : HasDerivAt (fun s ↦ exp ((-x ^ 2) + 2 * s * x * mu - s ^ 2)) _ 0 :=
    ((((((hasDerivAt_id' _).const_mul 2).mul_const x).mul_const mu).const_add (-x ^ 2)).fun_sub ((hasDerivAt_id' _).fun_pow 2)).exp
  rw [hder.deriv]
  ring

end DriftingMaxwellDistributionAtTheEntrance
